import Mathlib

/-!
# The Wilson–Fisher fixed point and critical exponents to first order in ε

An n-component field φ in d = 4 − ep dimensions has potential rφ²/2 + uφ⁴ and cutoff Λ. With ρ = r/Λ² and g = K_d·Λ^(−ep)·u (K_d: unit-sphere area over (2π)^d), the truncated renormalisation flow in l, the logarithm of the length rescaling factor, is taken as given:

dρ/dl = 2ρ + 4(n+2)g/(1+ρ),
dg/dl = ep·g − 4(n+8)g²/(1+ρ)².

Here a = (n+2)/(n+8); xs, gs are ρ, g at the Wilson–Fisher fixed point, and x1, g1 their first-order values in ep. gl is the running coupling, z its initial value divided by g1, and D its denominator. v is the coefficient of an added term vφ⁶, s = φ⁴, and A = Λ² + r. al1, be1, ga1 are the given first-order exponents α, β, γ of specific heat, order parameter and susceptibility; the critical-isotherm exponent is δ = 3 + ep.
-/

open Real

namespace TheWilsonFisherFixedPointAnd

/-- For the term vφ⁶, half the sum of the longitudinal shell logarithm ln(1 + 30vs/A) and the n − 1 transverse ones ln(1 + 6vs/A) has the derivative 3(n+4)v/A with respect to s = φ⁴ at s = 0. -/
theorem sextic_term_contribution_to_quartic_coefficient (n v A : ℝ) (hn : 0 < n) (hv : 0 < v) (hA : 0 < A) :
    deriv (fun s ↦ log (1 + 30 * v * s / A) + (n - 1) * log (1 + 6 * v * s / A)) 0 / 2 = 3 * (n + 4) * v / A := by
  have hder : HasDerivAt (fun s ↦ log (1 + 30 * v * s / A) + (n - 1) * log (1 + 6 * v * s / A)) _ 0 :=
    (((((hasDerivAt_id' _).const_mul (30 * v)).div_const A).const_add 1).log (by positivity)).fun_add ((((((hasDerivAt_id' _).const_mul (6 * v)).div_const A).const_add 1).log (by positivity)).const_mul (n - 1))
  rw [hder.deriv]
  ring

/-- At xs = −a·ep/(2 + a·ep) and gs = ep/((n+8)(2 + a·ep)²), the shell term 4(n+2)gs/(1+xs) equals −2·xs, so it cancels the rescaling term in the truncated flow of ρ. -/
theorem rho_flow_terms_cancel_at_fixed_point (n ep a gs xs : ℝ) (hn : 0 < n) (hep : 0 < ep) (hne : 1 + xs ≠ 0)
    (ea : a = (n + 2) / (n + 8)) (egs : gs = ep / ((n + 8) * (2 + a * ep) ^ 2))
    (exs : xs = (-a) * ep / (2 + a * ep)) :
    2 * xs + 4 * (n + 2) * gs / (1 + xs) - 2 * xs = (-2) * xs := by
  subst exs egs ea
  field_simp
  ring

/-- At xs = −a·ep/(2 + a·ep) and gs = ep/((n+8)(2 + a·ep)²), the shell term −4(n+8)gs²/(1+xs)² equals −ep·gs, so it cancels the rescaling term in the truncated flow of g. -/
theorem g_flow_terms_cancel_at_fixed_point (n ep a gs xs : ℝ) (hn : 0 < n) (hep : 0 < ep) (hne : (1 + xs) ^ 2 ≠ 0)
    (ea : a = (n + 2) / (n + 8)) (egs : gs = ep / ((n + 8) * (2 + a * ep) ^ 2))
    (exs : xs = (-a) * ep / (2 + a * ep)) :
    ep * gs - 4 * (n + 8) * gs ^ 2 / (1 + xs) ^ 2 - ep * gs = (-ep) * gs := by
  subst exs egs ea
  field_simp
  ring

/-- The term linear in ep of the fixed-point value ρ = −a·ep/(2 + a·ep), expanded about ep = 0, is x1 = −a·ep/2. -/
theorem fixed_point_rho_first_order_term (n ep a x1 : ℝ) (hn : 0 < n) (hep : 0 < ep) (hne : 2 + (n + 2) / (n + 8) * 0 ≠ 0)
    (ea : a = (n + 2) / (n + 8)) (ex1 : x1 = (-a) * ep / 2) :
    ep * deriv (fun ep ↦ (-((n + 2) / (n + 8))) * ep / (2 + (n + 2) / (n + 8) * ep)) 0 = x1 := by
  subst ex1 ea
  have hder : HasDerivAt (fun ep ↦ (-((n + 2) / (n + 8))) * ep / (2 + (n + 2) / (n + 8) * ep)) _ 0 :=
    ((hasDerivAt_id' _).const_mul (-((n + 2) / (n + 8)))).fun_div (((hasDerivAt_id' _).const_mul ((n + 2) / (n + 8))).const_add 2) (by positivity)
  rw [hder.deriv]
  ring

/-- The term linear in ep of the fixed-point coupling g = ep/((n+8)(2 + a·ep)²), expanded about ep = 0, is g1 = ep/(4(n+8)). -/
theorem fixed_point_g_first_order_term (n ep g1 : ℝ) (hn : 0 < n) (hep : 0 < ep)
    (hne : (n + 8) * (2 + (n + 2) / (n + 8) * 0) ^ 2 ≠ 0) (eg1 : g1 = ep / (4 * (n + 8))) :
    ep * deriv (fun ep ↦ ep / ((n + 8) * (2 + (n + 2) / (n + 8) * ep) ^ 2)) 0 = g1 := by
  subst eg1
  have hder : HasDerivAt (fun ep ↦ ep / ((n + 8) * (2 + (n + 2) / (n + 8) * ep) ^ 2)) _ 0 :=
    (hasDerivAt_id' _).fun_div (((((hasDerivAt_id' _).const_mul ((n + 2) / (n + 8))).const_add 2).fun_pow 2).const_mul (n + 8)) (by positivity)
  rw [hder.deriv]
  field_simp
  ring

/-- The first-order fixed point (x1, g1) lies on the line ρ = −2(n+2)g, the leading-order critical line. -/
theorem first_order_fixed_point_lies_on_critical_line (n ep g1 a x1 : ℝ) (hn : 0 < n) (hep : 0 < ep) (eg1 : g1 = ep / (4 * (n + 8)))
    (ea : a = (n + 2) / (n + 8)) (ex1 : x1 = (-a) * ep / 2) :
    (-2) * (n + 2) * g1 = x1 := by
  subst ex1 ea eg1
  field_simp
  ring

/-- For z > 0 and l > 0, the running coupling gl = g1·z·exp(ep·l)/D, with D = 1 + z(exp(ep·l) − 1), satisfies the leading-order flow equation dg/dl = ep·g − 4(n+8)g². -/
theorem running_coupling_solves_leading_order_flow (n l z ep D g1 gl : ℝ) (hn : 0 < n) (hl : 0 < l) (hz : 0 < z) (hep : 0 < ep)
    (hne : D ≠ 0) (hne1 : 1 + z * (exp (ep * l) - 1) ≠ 0)
    (eD : D = 1 + z * (exp (ep * l) - 1)) (eg1 : g1 = ep / (4 * (n + 8)))
    (egl : gl = g1 * z * exp (ep * l) / D) :
    deriv (fun l ↦ ep / (4 * (n + 8)) * z * exp (ep * l) / (1 + z * (exp (ep * l) - 1))) l = ep * gl - 4 * (n + 8) * gl ^ 2 := by
  subst egl eg1 eD
  have hder : HasDerivAt (fun l ↦ ep / (4 * (n + 8)) * z * exp (ep * l) / (1 + z * (exp (ep * l) - 1))) _ l :=
    (((hasDerivAt_id' _).const_mul ep).exp.const_mul (ep / (4 * (n + 8)) * z)).fun_div (((((hasDerivAt_id' _).const_mul ep).exp.sub_const 1).const_mul z).const_add 1) hne1
  rw [hder.deriv]
  field_simp

/-- The first-order exponents α = (4−n)ep/(2(n+8)), β = 1/2 − 3ep/(2(n+8)) and γ = 1 + (n+2)ep/(2(n+8)) satisfy α + 2β + γ = 2. -/
theorem first_order_exponents_satisfy_rushbrooke_relation (n ep al1 be1 ga1 : ℝ) (hn : 0 < n) (hep : 0 < ep)
    (eal1 : al1 = (4 - n) * ep / (2 * (n + 8))) (ebe1 : be1 = 1 / 2 - 3 * ep / (2 * (n + 8)))
    (ega1 : ga1 = 1 + (n + 2) * ep / (2 * (n + 8))) :
    al1 + 2 * be1 + ga1 = 2 := by
  subst ega1 ebe1 eal1
  ring

/-- With β = 1/2 − 3ep/(2(n+8)) and δ = 3 + ep, the zeroth-order value 1 of β(δ − 1) plus its term linear in ep equals the first-order exponent γ = 1 + (n+2)ep/(2(n+8)). -/
theorem widom_relation_holds_to_first_order (n ep ga1 : ℝ) (hn : 0 < n) (hep : 0 < ep)
    (ega1 : ga1 = 1 + (n + 2) * ep / (2 * (n + 8))) :
    1 + ep * deriv (fun ep ↦ (1 / 2 - 3 * ep / (2 * (n + 8))) * (3 + ep - 1)) 0 = ga1 := by
  subst ega1
  have hder : HasDerivAt (fun ep ↦ (1 / 2 - 3 * ep / (2 * (n + 8))) * (3 + ep - 1)) _ 0 :=
    ((((hasDerivAt_id' _).const_mul 3).div_const (2 * (n + 8))).const_sub (1 / 2)).fun_mul (((hasDerivAt_id' _).const_add 3).sub_const 1)
  rw [hder.deriv]
  field_simp
  ring

end TheWilsonFisherFixedPointAnd
